import Mathlib

/-!
# Lindemann fall-off: pressure order and apparent activation energy

In a gas of fixed composition, a reactant A is activated to A* by collision with any molecule M (rate coefficient ka), and A* is deactivated by collision (kb) or turns into products (kc). A* is in a steady state; frac is the ratio [A*]/[A] and cM the total molar concentration. The first-order rate coefficient k_uni is the product formation rate divided by [A].

Its low-density limit is klowS·cM, its high-density limit kinfS. Both limiting coefficients follow Arrhenius laws with constant prefactors Al (low) and Ai (high) and constant, positive activation energies El and Ei. T is the temperature and Rg the gas constant. nS is the local order of k_uni in cM, that is ∂ln k_uni/∂ln cM at fixed T. nP is the same order written for an ideal gas at pressure pr, where cM = pr/(Rg·T).
-/

open Real

namespace LindemannFallOffPressureOrderAnd

/-- The ratio [A*]/[A] = ka·cM/(kb·cM + kc) makes activation balance the loss of A* by deactivation and reaction. -/
theorem activated_fraction_satisfies_steady_state (ka kb kc cM frac : ℝ) (hka : 0 < ka) (hkb : 0 < kb) (hkc : 0 < kc) (hcM : 0 < cM)
    (efrac : frac = ka * cM / (kb * cM + kc)) :
    ka * cM - kb * cM * frac - kc * frac = 0 := by
  subst efrac
  field_simp
  ring

/-- With this ratio, the first-order rate coefficient kc·frac equals the product of its low-density form ka·cM and its high-density limit ka·kc/kb, divided by their sum. -/
theorem rate_coefficient_from_limiting_coefficients (ka kb kc cM frac : ℝ) (hka : 0 < ka) (hkb : 0 < kb) (hkc : 0 < kc) (hcM : 0 < cM)
    (efrac : frac = ka * cM / (kb * cM + kc)) :
    kc * frac = ka * cM * (ka * kc / kb) / (ka * cM + ka * kc / kb) := by
  subst efrac
  field_simp

/-- At fixed temperature, the logarithmic slope of k_uni with respect to the concentration cM is kinfS/(kinfS + klowS·cM). -/
theorem local_density_order_eq (cM T Rg Ai Al Ei El kinfS klowS nS : ℝ) (hcM : 0 < cM) (hT : 0 < T) (hRg : 0 < Rg)
    (hAi : 0 < Ai) (hAl : 0 < Al) (hEi : 0 < Ei) (hEl : 0 < El)
    (ekinfS : kinfS = Ai * exp ((-Ei) / (Rg * T)))
    (eklowS : klowS = Al * exp ((-El) / (Rg * T))) (enS : nS = kinfS / (kinfS + klowS * cM)) :
    cM * deriv (fun cM ↦ log (Al * exp ((-El) / (Rg * T)) * cM * (Ai * exp ((-Ei) / (Rg * T))) / (Al * exp ((-El) / (Rg * T)) * cM + Ai * exp ((-Ei) / (Rg * T))))) cM = nS := by
  subst enS eklowS ekinfS
  have hder : HasDerivAt (fun cM ↦ log (Al * exp ((-El) / (Rg * T)) * cM * (Ai * exp ((-Ei) / (Rg * T))) / (Al * exp ((-El) / (Rg * T)) * cM + Ai * exp ((-Ei) / (Rg * T))))) _ cM :=
    ((((hasDerivAt_id' _).const_mul (Al * exp ((-El) / (Rg * T)))).mul_const (Ai * exp ((-Ei) / (Rg * T)))).fun_div (((hasDerivAt_id' _).const_mul (Al * exp ((-El) / (Rg * T)))).add_const (Ai * exp ((-Ei) / (Rg * T)))) (by positivity)).log (by positivity)
  rw [hder.deriv]
  field_simp
  ring

/-- At fixed concentration, the apparent activation energy Rg·T²·∂ln k_uni/∂T equals Ei − nS·(Ei − El). -/
theorem apparent_activation_energy_at_fixed_concentration (cM T Rg Ai Al Ei El kinfS klowS nS : ℝ) (hcM : 0 < cM) (hT : 0 < T) (hRg : 0 < Rg)
    (hAi : 0 < Ai) (hAl : 0 < Al) (hEi : 0 < Ei) (hEl : 0 < El)
    (ekinfS : kinfS = Ai * exp ((-Ei) / (Rg * T)))
    (eklowS : klowS = Al * exp ((-El) / (Rg * T))) (enS : nS = kinfS / (kinfS + klowS * cM)) :
    Rg * T ^ 2 * deriv (fun T ↦ log (Al * exp ((-El) / (Rg * T)) * cM * (Ai * exp ((-Ei) / (Rg * T))) / (Al * exp ((-El) / (Rg * T)) * cM + Ai * exp ((-Ei) / (Rg * T))))) T = Ei - nS * (Ei - El) := by
  subst enS eklowS ekinfS
  have hder : HasDerivAt (fun T ↦ log (Al * exp ((-El) / (Rg * T)) * cM * (Ai * exp ((-Ei) / (Rg * T))) / (Al * exp ((-El) / (Rg * T)) * cM + Ai * exp ((-Ei) / (Rg * T))))) _ T :=
    ((((((hasDerivAt_const _ (-El)).fun_div ((hasDerivAt_id' _).const_mul Rg) (by positivity)).exp.const_mul Al).mul_const cM).fun_mul (((hasDerivAt_const _ (-Ei)).fun_div ((hasDerivAt_id' _).const_mul Rg) (by positivity)).exp.const_mul Ai)).fun_div (((((hasDerivAt_const _ (-El)).fun_div ((hasDerivAt_id' _).const_mul Rg) (by positivity)).exp.const_mul Al).mul_const cM).fun_add (((hasDerivAt_const _ (-Ei)).fun_div ((hasDerivAt_id' _).const_mul Rg) (by positivity)).exp.const_mul Ai)) (by positivity)).log (by positivity)
  rw [hder.deriv]
  field_simp
  ring

/-- At fixed concentration, the apparent activation energy Ei − n·(Ei − El), with the order n varying with temperature, has the temperature derivative −nS·(1 − nS)·(Ei − El)²/(Rg·T²). -/
theorem temperature_slope_of_apparent_energy_at_fixed_concentration (cM T Rg Ai Al Ei El kinfS klowS nS : ℝ) (hcM : 0 < cM) (hT : 0 < T) (hRg : 0 < Rg)
    (hAi : 0 < Ai) (hAl : 0 < Al) (hEi : 0 < Ei) (hEl : 0 < El)
    (ekinfS : kinfS = Ai * exp ((-Ei) / (Rg * T)))
    (eklowS : klowS = Al * exp ((-El) / (Rg * T))) (enS : nS = kinfS / (kinfS + klowS * cM)) :
    deriv (fun T ↦ Ei - Ai * exp ((-Ei) / (Rg * T)) / (Ai * exp ((-Ei) / (Rg * T)) + Al * exp ((-El) / (Rg * T)) * cM) * (Ei - El)) T = (-nS) * (1 - nS) * (Ei - El) ^ 2 / (Rg * T ^ 2) := by
  subst enS eklowS ekinfS
  have hder : HasDerivAt (fun T ↦ Ei - Ai * exp ((-Ei) / (Rg * T)) / (Ai * exp ((-Ei) / (Rg * T)) + Al * exp ((-El) / (Rg * T)) * cM) * (Ei - El)) _ T :=
    (((((hasDerivAt_const _ (-Ei)).fun_div ((hasDerivAt_id' _).const_mul Rg) (by positivity)).exp.const_mul Ai).fun_div ((((hasDerivAt_const _ (-Ei)).fun_div ((hasDerivAt_id' _).const_mul Rg) (by positivity)).exp.const_mul Ai).fun_add ((((hasDerivAt_const _ (-El)).fun_div ((hasDerivAt_id' _).const_mul Rg) (by positivity)).exp.const_mul Al).mul_const cM)) (by positivity)).mul_const (Ei - El)).const_sub Ei
  rw [hder.deriv]
  field_simp
  ring

/-- At fixed pressure, the apparent activation energy Ei − n·(Ei − El + Rg·T), with the order n varying with temperature, has the temperature derivative −nP·(1 − nP)·(Ei − El + Rg·T)²/(Rg·T²) − nP·Rg. -/
theorem temperature_slope_of_apparent_energy_at_fixed_pressure (T Rg Ai Al Ei El pr nP : ℝ) (hT : 0 < T) (hRg : 0 < Rg) (hAi : 0 < Ai) (hAl : 0 < Al)
    (hEi : 0 < Ei) (hEl : 0 < El) (hpr : 0 < pr)
    (enP : nP = Ai * exp ((-Ei) / (Rg * T)) / (Ai * exp ((-Ei) / (Rg * T)) + Al * exp ((-El) / (Rg * T)) * (pr / (Rg * T)))) :
    deriv (fun T ↦ Ei - Ai * exp ((-Ei) / (Rg * T)) / (Ai * exp ((-Ei) / (Rg * T)) + Al * exp ((-El) / (Rg * T)) * (pr / (Rg * T))) * (Ei - El + Rg * T)) T = (-nP) * (1 - nP) * (Ei - El + Rg * T) ^ 2 / (Rg * T ^ 2) - nP * Rg := by
  subst enP
  have hder : HasDerivAt (fun T ↦ Ei - Ai * exp ((-Ei) / (Rg * T)) / (Ai * exp ((-Ei) / (Rg * T)) + Al * exp ((-El) / (Rg * T)) * (pr / (Rg * T))) * (Ei - El + Rg * T)) _ T :=
    (((((hasDerivAt_const _ (-Ei)).fun_div ((hasDerivAt_id' _).const_mul Rg) (by positivity)).exp.const_mul Ai).fun_div ((((hasDerivAt_const _ (-Ei)).fun_div ((hasDerivAt_id' _).const_mul Rg) (by positivity)).exp.const_mul Ai).fun_add ((((hasDerivAt_const _ (-El)).fun_div ((hasDerivAt_id' _).const_mul Rg) (by positivity)).exp.const_mul Al).fun_mul ((hasDerivAt_const _ pr).fun_div ((hasDerivAt_id' _).const_mul Rg) (by positivity)))) (by positivity)).fun_mul (((hasDerivAt_id' _).const_mul Rg).const_add (Ei - El))).const_sub Ei
  rw [hder.deriv]
  field_simp
  ring

end LindemannFallOffPressureOrderAnd
